import Mathlib

/-!
# Generation–recombination noise of partly ionised donors

A neutral semiconductor has Ms donors, no acceptors and no holes. Its N free electrons equal the ionised donors in number. N changes in Markov steps of ±1, with generation rate g(N) = gam·(Ms − N) and recombination rate r(N) = rho·N². Here gam is the emission rate per neutral donor and rho the recombination rate per electron–ionised-donor pair.

The rates balance at N = Ns = xs·Ms, where xs is the ionised fraction; hence gam = rho·Ns²/(Ms − Ns). The deviation N − Ns is d, y is N as a continuous variable, and gs and rs are g and r at the current N.

For Ns ≫ 1 the rates are linearised. The relaxation rate 1/τ is then the derivative of r − g with respect to N at Ns, and the variance of N is taken as rho·Ns²·τ.
-/

open Real

namespace GenerationRecombinationNoiseOfPartlyIonised

/-- When the electron number goes from Ns to Ns + d, the net generation rate g − r changes by exactly −(2·rho·Ns + gam)·d − rho·d². -/
theorem net_generation_rate_change_with_deviation (gam rho Ms Ns d : ℝ) (hgam : 0 < gam) (hrho : 0 < rho) (hMs : 0 < Ms) (hNs : 0 < Ns) :
    gam * (Ms - Ns - d) - rho * (Ns + d) ^ 2 - (gam * (Ms - Ns) - rho * Ns ^ 2) = (-(2 * rho * Ns + gam)) * d - rho * d ^ 2 := by
  ring

/-- With gam eliminated by the balance condition, the derivative of r − g with respect to the electron number at Ns = xs·Ms, which is the relaxation rate 1/τ, equals rho·Ns·(2·Ms − Ns)/(Ms − Ns). -/
theorem relaxation_rate_at_balance_point (rho Ms xs : ℝ) (hrho : 0 < rho) (hMs : 0 < Ms) (hxs : 0 < xs) (hne : Ms - xs * Ms ≠ 0) :
    deriv (fun y ↦ rho * y ^ 2 - rho * (xs * Ms) ^ 2 / (Ms - xs * Ms) * (Ms - y)) (xs * Ms) = rho * xs * Ms * (2 * Ms - xs * Ms) / (Ms - xs * Ms) := by
  have hder : HasDerivAt (fun y ↦ rho * y ^ 2 - rho * (xs * Ms) ^ 2 / (Ms - xs * Ms) * (Ms - y)) _ (xs * Ms) :=
    (((hasDerivAt_id' _).fun_pow 2).const_mul rho).fun_sub (((hasDerivAt_id' _).const_sub Ms).const_mul (rho * (xs * Ms) ^ 2 / (Ms - xs * Ms)))
  rw [hder.deriv]
  grind

/-- The changes of d² in a step up and in a step down, weighted by the rates gs and rs, add up to 2·d·(gs − rs) + gs + rs. -/
theorem rate_weighted_change_of_squared_deviation (gs rs d : ℝ) (hgs : 0 < gs) (hrs : 0 < rs) :
    gs * ((d + 1) ^ 2 - d ^ 2) + rs * ((d - 1) ^ 2 - d ^ 2) = 2 * d * (gs - rs) + gs + rs := by
  ring

/-- At Ns = xs·Ms, the balanced rate rho·Ns² divided by the relaxation rate equals Ns·(Ms − Ns)/(2·Ms − Ns). This quotient is the variance of the electron number in the linearised model. -/
theorem linearised_variance_closed_form (rho Ms xs : ℝ) (hrho : 0 < rho) (hMs : 0 < Ms) (hxs : 0 < xs)
    (hne : deriv (fun y ↦ rho * y ^ 2 - rho * (xs * Ms) ^ 2 / (Ms - xs * Ms) * (Ms - y)) (xs * Ms) ≠ 0)
    (hne1 : Ms - xs * Ms ≠ 0) (hne2 : 2 * Ms - xs * Ms ≠ 0) :
    rho * (xs * Ms) ^ 2 / deriv (fun y ↦ rho * y ^ 2 - rho * (xs * Ms) ^ 2 / (Ms - xs * Ms) * (Ms - y)) (xs * Ms) = xs * Ms * (Ms - xs * Ms) / (2 * Ms - xs * Ms) := by
  have hder : HasDerivAt (fun y ↦ rho * y ^ 2 - rho * (xs * Ms) ^ 2 / (Ms - xs * Ms) * (Ms - y)) _ (xs * Ms) :=
    (((hasDerivAt_id' _).fun_pow 2).const_mul rho).fun_sub (((hasDerivAt_id' _).const_sub Ms).const_mul (rho * (xs * Ms) ^ 2 / (Ms - xs * Ms)))
  rw [hder.deriv]
  grind

/-- The Fano factor (variance over mean) of the linearised model, (1 − xs)/(2 − xs), has the derivative −1/(2 − xs)² with respect to the ionised fraction xs. -/
theorem fano_factor_derivative (xs : ℝ) (hxs : 0 < xs) (hne : 2 - xs ≠ 0) (hne1 : (2 - xs) ^ 2 ≠ 0) :
    deriv (fun xs ↦ (1 - xs) / (2 - xs)) xs = (-1) / (2 - xs) ^ 2 := by
  have hder : HasDerivAt (fun xs ↦ (1 - xs) / (2 - xs)) _ xs :=
    ((hasDerivAt_id' _).const_sub 1).fun_div ((hasDerivAt_id' _).const_sub 2) hne
  rw [hder.deriv]
  ring

/-- The variance per donor of the linearised model, xs·(1 − xs)/(2 − xs), has the derivative (xs² − 4·xs + 2)/(2 − xs)² with respect to the ionised fraction xs. -/
theorem variance_per_donor_derivative (xs : ℝ) (hxs : 0 < xs) (hne : 2 - xs ≠ 0) (hne1 : (2 - xs) ^ 2 ≠ 0) :
    deriv (fun xs ↦ xs * (1 - xs) / (2 - xs)) xs = (xs ^ 2 - 4 * xs + 2) / (2 - xs) ^ 2 := by
  have hder : HasDerivAt (fun xs ↦ xs * (1 - xs) / (2 - xs)) _ xs :=
    ((hasDerivAt_id' _).fun_mul ((hasDerivAt_id' _).const_sub 1)).fun_div ((hasDerivAt_id' _).const_sub 2) hne
  rw [hder.deriv]
  ring

end GenerationRecombinationNoiseOfPartlyIonised
